import Mathlib

/-!
# Copper filling of a trench with adsorbed accelerator

A long trench with flat, vertical sidewalls and a flat floor is plated with copper. Its surface initially carries accelerator at the uniform coverage q, as a fraction of a full layer. Copper grows at the speed v times the local coverage, so v is the speed at full coverage. Accelerator stays on the moving surface and is conserved, and the floor takes up what is on the stretches of sidewall it swallows as it rises. The floor is not yet fully covered.

w is the width of the empty trench, s the thickness of copper on each sidewall, and x the remaining gap between the sidewalls, which changes in time at the rate −2vq. The floor coverage is then q(w/x)², and the floor height above the original trench bottom is ws/(w − 2s).
-/

open Real

namespace CopperFillingOfATrenchWith

/-- With the floor coverage q(w/x)², the amount of accelerator on the floor per unit trench length, coverage times gap, grows at the rate at which the rising floor takes up accelerator from the two sidewalls. -/
theorem floor_accelerator_gain_eq_uptake_from_sidewalls (w x v q : ℝ) (hw : 0 < w) (hx : 0 < x) (hv : 0 < v) (hq : 0 < q) :
    (-2) * v * q * deriv (fun x ↦ q * (w / x) ^ 2 * x) x = 2 * q * v * q * (w / x) ^ 2 := by
  have hder : HasDerivAt (fun x ↦ q * (w / x) ^ 2 * x) _ x :=
    ((((hasDerivAt_const _ w).fun_div (hasDerivAt_id' _) (by positivity)).fun_pow 2).const_mul q).fun_mul (hasDerivAt_id' _)
  rw [hder.deriv]
  grind

/-- At fixed trench width w, the derivative of the floor height ws/(w − 2s) with respect to the sidewall thickness s is w²/(w − 2s)². -/
theorem deriv_floor_height_wrt_sidewall_thickness (w s : ℝ) (hw : 0 < w) (hs : 0 < s) (hne : w - 2 * s ≠ 0) (hne1 : (w - 2 * s) ^ 2 ≠ 0) :
    deriv (fun s ↦ w * s / (w - 2 * s)) s = w ^ 2 / (w - 2 * s) ^ 2 := by
  have hder : HasDerivAt (fun s ↦ w * s / (w - 2 * s)) _ s :=
    ((hasDerivAt_id' _).const_mul w).fun_div (((hasDerivAt_id' _).const_mul 2).const_sub w) hne
  rw [hder.deriv]
  ring

/-- At fixed sidewall thickness s, the derivative of the floor height ws/(w − 2s) with respect to the trench width w is −2s²/(w − 2s)². -/
theorem deriv_floor_height_wrt_trench_width (w s : ℝ) (hw : 0 < w) (hs : 0 < s) (hne : w - 2 * s ≠ 0) (hne1 : (w - 2 * s) ^ 2 ≠ 0) :
    deriv (fun w ↦ w * s / (w - 2 * s)) w = (-2) * s ^ 2 / (w - 2 * s) ^ 2 := by
  have hder : HasDerivAt (fun w ↦ w * s / (w - 2 * s)) _ w :=
    ((hasDerivAt_id' _).mul_const s).fun_div ((hasDerivAt_id' _).sub_const (2 * s)) hne
  rw [hder.deriv]
  ring

end CopperFillingOfATrenchWith
